import Mathlib

/-!
# Correlated double sampling: step response and noise of the charge estimate

A pixel samples a node voltage just before an instantaneous charge transfer and again a time T later. The node is a unit-gain, single-pole low-pass filter with time constant tau (τ), settled to the reset level K0 before transfer. The transferred charge adds a step A0 to the input voltage. At time u after transfer, the mean node voltage is m.

The input also carries white noise of two-sided spectral density S₀, whose filtered value is stationary; the samplers neither load the node nor add noise. With a = T/τ, dividing the difference of the two samples by 1 − exp(−a) gives an unbiased estimate of A0. Its noise variance, taken as given here, is (S₀/T)·a/(1 − exp(−a)). Derivatives are taken with respect to u in the first theorem and a in the second.
-/

open Real

namespace CorrelatedDoubleSamplingStepResponseAnd

/-- For positive u, tau, K0 and A0, the mean node voltage m = K0 + A0·(1 − exp(−u/tau)) satisfies the filter equation tau·dm/du + m = K0 + A0. -/
theorem step_response_satisfies_filter_equation (u tau K0 A0 m : ℝ) (hu : 0 < u) (htau : 0 < tau) (hK0 : 0 < K0) (hA0 : 0 < A0)
    (em : m = K0 + A0 * (1 - exp ((-u) / tau))) :
    tau * deriv (fun u ↦ K0 + A0 * (1 - exp ((-u) / tau))) u + m = K0 + A0 := by
  subst em
  have hder : HasDerivAt (fun u ↦ K0 + A0 * (1 - exp ((-u) / tau))) _ u :=
    ((((hasDerivAt_id' _).fun_neg.div_const tau).exp.const_sub 1).const_mul A0).const_add K0
  rw [hder.deriv]
  field_simp
  ring

/-- For a > 0, the factor a/(1 − exp(−a)), which is the variance of the charge-step estimate in units of S₀/T, has the derivative exp(−a)·(exp(a) − 1 − a)/(1 − exp(−a))² with respect to a. -/
theorem derivative_of_charge_estimate_variance_factor (a : ℝ) (ha : 0 < a) (hne : 1 - exp (-a) ≠ 0) (hne1 : (1 - exp (-a)) ^ 2 ≠ 0) :
    deriv (fun a ↦ a / (1 - exp (-a))) a = exp (-a) * (exp a - 1 - a) / (1 - exp (-a)) ^ 2 := by
  have hder : HasDerivAt (fun a ↦ a / (1 - exp (-a))) _ a :=
    (hasDerivAt_id' _).fun_div ((hasDerivAt_id' _).fun_neg.exp.const_sub 1) hne
  rw [hder.deriv]
  simp only [Real.exp_add, Real.exp_sub, Real.exp_neg]
  field_simp

end CorrelatedDoubleSamplingStepResponseAnd
